import Mathlib

/-!
# Thermal creep and the pressure gradient in a closed, unevenly heated tube

A long tube of inner radius a joins a gas chamber to a closed, hotter gauge volume. The gas is ideal and steady, the wall reflects molecules diffusely, and arriving molecules have the velocity distribution of the adjoining gas. No net mass flows, and the slip length is small compared with a.

T is the temperature, Tx = dT/dx its derivative along the tube axis towards the gauge, rho the mass density and mu the viscosity. th = kT/m, with Boltzmann constant k and molecular mass m, so the pressure is rho·th. qx = −(15/4)(th/T)·mu·Tx is the axial heat flux carried by translational energy. sw = √(th/(2π)), so rho·sw is the mass flux of molecules striking the wall. uT = (3/4)·mu·Tx/(rho·T) is the thermal creep velocity at the wall, r the distance from the axis and ls the slip length.
-/

open Real

namespace ThermalCreepAndThePressureGradient

/-- The tangential momentum flux rho·sw·uT, carried to the wall by gas moving at the creep velocity, equals −qx·sw/(5·th). It thus cancels the contribution of the heat flux to the tangential momentum balance. -/
theorem creep_momentum_balances_heat_flux_term (th rho mu T Tx qx sw uT : ℝ) (hth : 0 < th) (hrho : 0 < rho) (hmu : 0 < mu) (hT : 0 < T)
    (hTx : 0 < Tx) (eqx : qx = (-15) / 4 * th / T * mu * Tx) (esw : sw = √(th / (2 * π)))
    (euT : uT = 3 / 4 * mu / (rho * T) * Tx) :
    rho * sw * uT = (-qx) * sw / (5 * th) := by
  subst euT esw eqx
  field_simp
  ring

/-- For the pressure gradient 6·mu²·Tx/(rho·T·a²), the creep velocity at the wall minus the parabolic pressure-driven backflow equals uT·(2r²/a² − 1). -/
theorem velocity_profile_at_zero_flow_pressure_gradient (rho mu T Tx a r uT : ℝ) (hrho : 0 < rho) (hmu : 0 < mu) (hT : 0 < T) (hTx : 0 < Tx)
    (ha : 0 < a) (hr : 0 < r) (euT : uT = 3 / 4 * mu / (rho * T) * Tx) :
    uT - (a ^ 2 - r ^ 2) / (4 * mu) * 6 * mu ^ 2 * Tx / (rho * T * a ^ 2) = uT * (2 * r ^ 2 / a ^ 2 - 1) := by
  subst euT
  field_simp
  ring

/-- The relative pressure change per unit temperature, 6·mu²·(th/T)/(a²·(rho·th)²), equals (12/π)·(ls/a)²/T. It is quadratic in the ratio of slip length to tube radius. -/
theorem relative_pressure_change_in_terms_of_slip_length (th rho mu T a ls : ℝ) (hth : 0 < th) (hrho : 0 < rho) (hmu : 0 < mu) (hT : 0 < T)
    (ha : 0 < a) (els : ls = mu / (rho * th) * √(π * th / 2)) :
    6 * mu ^ 2 * (th / T) / (a ^ 2 * (rho * th) ^ 2) = 12 / π * (ls / a) ^ 2 / T := by
  subst els
  field_simp
  rw [Real.sq_sqrt (by positivity)]
  ring

end ThermalCreepAndThePressureGradient
